import Mathlib

/-!
# Seebeck anisotropy of a two-layer stack

A periodic stack consists of two alternating plane layers, 1 and 2, each isotropic with constant transport coefficients. The response is linear and stationary, and temperature and electrochemical potential are continuous at the interfaces. The layers have thicknesses d1 and d2, electrical conductivities s1 and s2, thermal conductivities k1 and k2 at zero electric current, and Seebeck coefficients a1 and a2, both taken as positive. The ratio d1/d2 is r.

The Seebeck coefficient of the stack is the ratio of mean field to mean temperature gradient at zero mean current. Along the layers it is parsym, the average of a1 and a2 weighted by thickness times electrical conductivity. Across the layers it is persym, the average weighted by thickness divided by thermal conductivity.
-/

open Real

namespace SeebeckAnisotropyOfATwoLayer

/-- The Seebeck coefficient along the layers minus that across them is proportional to the difference of the two layers' Seebeck coefficients and to the difference of their products of electrical and thermal conductivity. The remaining factor is given explicitly by the thicknesses and conductivities. -/
theorem seebeck_anisotropy_of_two_layer_stack (d1 d2 s1 s2 k1 k2 a1 a2 parsym persym : ℝ) (hd1 : 0 < d1) (hd2 : 0 < d2) (hs1 : 0 < s1)
    (hs2 : 0 < s2) (hk1 : 0 < k1) (hk2 : 0 < k2) (ha1 : 0 < a1) (ha2 : 0 < a2)
    (eparsym : parsym = (d1 * s1 * a1 + d2 * s2 * a2) / (d1 * s1 + d2 * s2))
    (epersym : persym = (d1 * a1 / k1 + d2 * a2 / k2) / (d1 / k1 + d2 / k2)) :
    parsym - persym = d1 * d2 * (a1 - a2) * (s1 * k1 - s2 * k2) / ((d1 * s1 + d2 * s2) * (d1 * k2 + d2 * k1)) := by
  subst epersym eparsym
  field_simp
  ring

/-- With the thickness of layer 1 written as r * d2, the difference between the Seebeck coefficients along and across the layers depends on the thicknesses only through their ratio r. -/
theorem seebeck_anisotropy_in_terms_of_thickness_ratio (d2 s1 s2 k1 k2 a1 a2 r : ℝ) (hd2 : 0 < d2) (hs1 : 0 < s1) (hs2 : 0 < s2) (hk1 : 0 < k1)
    (hk2 : 0 < k2) (ha1 : 0 < a1) (ha2 : 0 < a2) (hr : 0 < r) :
    (r * d2 * s1 * a1 + d2 * s2 * a2) / (r * d2 * s1 + d2 * s2) - (r * d2 * a1 / k1 + d2 * a2 / k2) / (r * d2 / k1 + d2 / k2) = (a1 - a2) * (s1 * k1 - s2 * k2) / (s1 * k1 + s2 * k2 + s1 * k2 * r + s2 * k1 / r) := by
  field_simp
  ring

end SeebeckAnisotropyOfATwoLayer
